import Mathlib

/-!
# Surface-wave resonance of a diffracted electron: normal wavenumber and parabola

A fast electron is scattered elastically at a crystal surface whose potential is periodic in the surface plane. The axes x and y lie in the surface, z along its normal. The incident wavevector in vacuum has the lateral components kx and ky and a normal component of magnitude kz. A diffracted beam belongs to a reciprocal vector G of the surface mesh, with components gx along x and gs along y.

The laterally averaged potential has a state bound at the surface, which decays into the vacuum as exp(−ks·z). Here ks² = 2mE_b/ħ², with the binding energy E_b > 0 counted from the vacuum level and the relativistic mass m. The resonance lies where the squared normal wavenumber of the beam equals −ks². For G along y, with length gs, this condition is the parabola kz² = 2·gs·ky + gs² − ks² in the (ky, kz) plane.
-/

open Real

namespace SurfaceWaveResonanceOfADiffracted

/-- The squared normal wavenumber of the beam G, which is the squared vacuum wavenumber minus the squared lateral wavevector of the beam, equals kz² − 2(kx·gx + ky·gs) − gx² − gs². -/
theorem beam_normal_wavenumber_sq (kx ky kz gx gs : ℝ) (hkx : 0 < kx) (hky : 0 < ky) (hkz : 0 < kz) (hgx : 0 < gx)
    (hgs : 0 < gs) :
    kx ^ 2 + ky ^ 2 + kz ^ 2 - (kx + gx) ^ 2 - (ky + gs) ^ 2 = kz ^ 2 - 2 * (kx * gx + ky * gs) - gx ^ 2 - gs ^ 2 := by
  ring

/-- With kz² taken from the resonance parabola, the squared distance of the point (ky, kz) from the focus (ks²/(2·gs), 0) equals its squared distance from the line ky = ks²/(2·gs) − gs, the directrix. -/
theorem resonance_parabola_focus_directrix (ky gs ks : ℝ) (hky : 0 < ky) (hgs : 0 < gs) (hks : 0 < ks) :
    (ky - ks ^ 2 / (2 * gs)) ^ 2 + 2 * gs * ky + gs ^ 2 - ks ^ 2 = (ky - ks ^ 2 / (2 * gs) + gs) ^ 2 := by
  field_simp
  ring

end SurfaceWaveResonanceOfADiffracted
